import Mathlib

/-!
# Oxygen vacancy generation at two-electron sites in HfO₂

A site in amorphous HfO₂ holds up to two electrons. When doubly occupied, it can break a Hf–O bond, forming an oxygen vacancy; an empty site then replaces it. The rates are c1, c2 for first and second capture, e1, e2 for emission from the one- and two-electron states, and k (or kf) for breaking. The long-run vacancy generation rate per site is G = k·c1·c2/D, with D = c1·c2 + (c1 + e1)(e2 + k) + c2·k = af + bf·k. GJ is G at current density J, with c1 = s1·J, c2 = s2·J; s1, s2 are capture cross-sections over the elementary charge. Af, Bf are the coefficients of 1/J, 1/J² in D/(c1·c2). mf, sf are the logarithmic slopes of G in J, k. kf has attempt frequency nuf, zero-field barrier Ub, effective dipole moment pd along the field, field magnitude fl and thermal energy th.
-/

open Real

namespace OxygenVacancyGenerationAtTwoElectron

/-- With both capture rates proportional to the current density J, the generation rate equals k/(1 + Af/J + Bf/J²). -/
theorem generation_rate_as_function_of_current_density (e1 e2 k J s1 s2 Af Bf GJ : ℝ) (he1 : 0 < e1) (he2 : 0 < e2) (hk : 0 < k) (hJ : 0 < J)
    (hs1 : 0 < s1) (hs2 : 0 < s2) (eAf : Af = (e2 + k) / s2 + k / s1)
    (eBf : Bf = e1 * (e2 + k) / (s1 * s2))
    (eGJ : GJ = k * (s1 * J) * (s2 * J) / (s1 * J * (s2 * J) + (s1 * J + e1) * (e2 + k) + s2 * J * k)) :
    GJ = k / (1 + Af / J + Bf / J ^ 2) := by
  subst eGJ eBf eAf
  field_simp
  ring

/-- At fixed emission and breaking rates, the logarithmic slope d ln G/d ln J of the generation rate is (Af·J + 2·Bf)/(J² + Af·J + Bf). -/
theorem local_power_of_current_density (e1 e2 k J s1 s2 Af Bf mf : ℝ) (he1 : 0 < e1) (he2 : 0 < e2) (hk : 0 < k) (hJ : 0 < J)
    (hs1 : 0 < s1) (hs2 : 0 < s2) (eAf : Af = (e2 + k) / s2 + k / s1)
    (eBf : Bf = e1 * (e2 + k) / (s1 * s2))
    (emf : mf = (Af * J + 2 * Bf) / (J ^ 2 + Af * J + Bf)) :
    J * deriv (fun J ↦ log (k * (s1 * J) * (s2 * J) / (s1 * J * (s2 * J) + (s1 * J + e1) * (e2 + k) + s2 * J * k))) J = mf := by
  subst emf eBf eAf
  have hder : HasDerivAt (fun J ↦ log (k * (s1 * J) * (s2 * J) / (s1 * J * (s2 * J) + (s1 * J + e1) * (e2 + k) + s2 * J * k))) _ J :=
    (((((hasDerivAt_id' _).const_mul s1).const_mul k).fun_mul ((hasDerivAt_id' _).const_mul s2)).fun_div (((((hasDerivAt_id' _).const_mul s1).fun_mul ((hasDerivAt_id' _).const_mul s2)).fun_add ((((hasDerivAt_id' _).const_mul s1).add_const e1).mul_const (e2 + k))).fun_add (((hasDerivAt_id' _).const_mul s2).mul_const k)) (by positivity)).log (by positivity)
  rw [hder.deriv]
  field_simp
  ring

/-- At fixed capture and emission rates, the logarithmic slope d ln G/d ln k of the generation rate is af/(af + bf·k). -/
theorem sensitivity_to_breaking_rate (c1 c2 e1 e2 k af bf sf : ℝ) (hc1 : 0 < c1) (hc2 : 0 < c2) (he1 : 0 < e1) (he2 : 0 < e2)
    (hk : 0 < k) (eaf : af = c1 * c2 + (c1 + e1) * e2) (ebf : bf = c1 + c2 + e1)
    (esf : sf = af / (af + bf * k)) :
    k * deriv (fun k ↦ log (k * c1 * c2 / (c1 * c2 + (c1 + e1) * (e2 + k) + c2 * k))) k = sf := by
  subst esf ebf eaf
  have hder : HasDerivAt (fun k ↦ log (k * c1 * c2 / (c1 * c2 + (c1 + e1) * (e2 + k) + c2 * k))) _ k :=
    ((((hasDerivAt_id' _).mul_const c1).mul_const c2).fun_div (((((hasDerivAt_id' _).const_add e2).const_mul (c1 + e1)).const_add (c1 * c2)).fun_add ((hasDerivAt_id' _).const_mul c2)) (by positivity)).log (by positivity)
  rw [hder.deriv]
  field_simp
  ring

/-- At fixed capture and emission rates and fixed temperature, the derivative of ln G with respect to the field is pd/th times the sensitivity of G to the breaking rate. -/
theorem field_acceleration_of_generation_rate (c1 c2 e1 e2 nuf Ub pd fl th kf : ℝ) (hc1 : 0 < c1) (hc2 : 0 < c2) (he1 : 0 < e1)
    (he2 : 0 < e2) (hnuf : 0 < nuf) (hUb : 0 < Ub) (hpd : 0 < pd) (hfl : 0 < fl)
    (hth : 0 < th) (ekf : kf = nuf * exp ((-(Ub - pd * fl)) / th)) :
    deriv (fun fl ↦ log (nuf * exp ((-(Ub - pd * fl)) / th) * c1 * c2 / (c1 * c2 + (c1 + e1) * (e2 + nuf * exp ((-(Ub - pd * fl)) / th)) + c2 * (nuf * exp ((-(Ub - pd * fl)) / th))))) fl = (c1 * c2 + (c1 + e1) * e2) / (c1 * c2 + (c1 + e1) * e2 + (c1 + c2 + e1) * kf) * pd / th := by
  subst ekf
  have hder : HasDerivAt (fun fl ↦ log (nuf * exp ((-(Ub - pd * fl)) / th) * c1 * c2 / (c1 * c2 + (c1 + e1) * (e2 + nuf * exp ((-(Ub - pd * fl)) / th)) + c2 * (nuf * exp ((-(Ub - pd * fl)) / th))))) _ fl :=
    ((((((((hasDerivAt_id' _).const_mul pd).const_sub Ub).fun_neg.div_const th).exp.const_mul nuf).mul_const c1).mul_const c2).fun_div (((((((((hasDerivAt_id' _).const_mul pd).const_sub Ub).fun_neg.div_const th).exp.const_mul nuf).const_add e2).const_mul (c1 + e1)).const_add (c1 * c2)).fun_add ((((((hasDerivAt_id' _).const_mul pd).const_sub Ub).fun_neg.div_const th).exp.const_mul nuf).const_mul c2)) (by positivity)).log (by positivity)
  rw [hder.deriv]
  field_simp
  ring

/-- Multiplying the breaking rate by the two-electron occupancy calculated without breaking gives G/sf, the generation rate divided by its sensitivity to the breaking rate. -/
theorem rate_from_occupancy_without_breaking (c1 c2 e1 e2 k D G af bf sf : ℝ) (hc1 : 0 < c1) (hc2 : 0 < c2) (he1 : 0 < e1)
    (he2 : 0 < e2) (hk : 0 < k) (eD : D = c1 * c2 + (c1 + e1) * (e2 + k) + c2 * k)
    (eG : G = k * c1 * c2 / D) (eaf : af = c1 * c2 + (c1 + e1) * e2)
    (ebf : bf = c1 + c2 + e1) (esf : sf = af / (af + bf * k)) :
    k * c1 * c2 / af = G / sf := by
  subst esf ebf eaf eG eD
  field_simp
  ring

end OxygenVacancyGenerationAtTwoElectron
